import Mathlib

/-!
# Charge on a small floating patch in a plasma: algebra of the discrete Gaussian exponent

A conductor of capacitance C floats in a plasma and carries the charge n·e, where e is the elementary charge. Singly charged positive ions arrive at a constant rate G, and electrons at the Boltzmann rate G·exp[a(n − nu)]. Here a = e²/(C·k_B·T_e), with electron temperature T_e, and nu is the real charge number at which the two rates are equal. Arrivals have no memory, and nothing else changes the charge. In the steady state the probabilities Pₙ obey Pₙ₊₁/Pₙ = exp[−a(n + 1 − nu)], which gives the discrete Gaussian Pₙ ∝ exp[−(a/2)(n − nu + 1/2)²]. For nu = 0 this becomes Pₙ ∝ exp[−a·n(n + 1)/2]. The theorems are algebraic identities for these exponents. The physical charge number n is an integer of either sign; the theorems take n real and positive.
-/

open Real

namespace ChargeOnASmallFloatingPatch

/-- For n > 0 and any nu, half the squared distance from the centre nu − 1/2 changes by n + 1 − nu when the charge number goes from n to n + 1. -/
theorem gaussian_exponent_step_difference (nu n : ℝ) (hn : 0 < n) :
    (n + 1 - nu + 1 / 2) ^ 2 / 2 - (n - nu + 1 / 2) ^ 2 / 2 = n + 1 - nu := by
  ring

/-- For n > 0, the square (n + 1/2)² in the Gaussian exponent at nu = 0 equals n(n + 1) plus the constant 1/4. -/
theorem centred_square_eq_pronic_add_quarter (n : ℝ) (hn : 0 < n) :
    (n + 1 / 2) ^ 2 = n * (n + 1) + 1 / 4 := by
  ring

/-- For n > 0, the factor n(n + 1) in the exponent at nu = 0 is unchanged when n is replaced by −n − 1, its mirror image about −1/2. -/
theorem exponent_symmetric_about_minus_half (n : ℝ) (hn : 0 < n) :
    ((-n) - 1) * ((-n) - 1 + 1) = n * (n + 1) := by
  ring

end ChargeOnASmallFloatingPatch
